import Mathlib

/-!
# Scaling of the conductance near the mobility edge in 2 + ε dimensions

Non-interacting, phase-coherent electrons move in a random potential in 2 + ε dimensions, with time-reversal symmetry and without spin-orbit scattering. A cube of side L has conductance G, counting both spin directions, and dimensionless conductance g = Għ/e². The premise is the scaling equation for large g and small ε, d ln g/d ln L = ε − 1/(π²g).

In the theorems, ep is ε, and gst is the mobility-edge value g* = 1/(π²ε), where the right side of this equation vanishes. The starting conductance gi is the value of g at length Lᵢ, lnl is ln(L/Lᵢ), and gflow is the conductance g* + (gi − g*)(L/Lᵢ)^ε at length L. The variable gg is g as the argument of the right side of the scaling equation.
-/

open Real

namespace ScalingOfTheConductanceNearThe

/-- For ε > 0 and L > Lᵢ, the conductance g(L) = g* + (gi − g*)(L/Lᵢ)^ε satisfies the scaling equation in the form dg/d ln L = εg − 1/π². -/
theorem conductance_solves_scaling_equation (ep gi lnl gst gflow : ℝ) (hep : 0 < ep) (hgi : 0 < gi) (hlnl : 0 < lnl)
    (egst : gst = 1 / (π ^ 2 * ep)) (egflow : gflow = gst + (gi - gst) * exp (ep * lnl)) :
    deriv (fun lnl ↦ 1 / (π ^ 2 * ep) + (gi - 1 / (π ^ 2 * ep)) * exp (ep * lnl)) lnl = ep * gflow - 1 / π ^ 2 := by
  subst egflow egst
  have hder : HasDerivAt (fun lnl ↦ 1 / (π ^ 2 * ep) + (gi - 1 / (π ^ 2 * ep)) * exp (ep * lnl)) _ lnl :=
    (((hasDerivAt_id' _).const_mul ep).exp.const_mul (gi - 1 / (π ^ 2 * ep))).const_add (1 / (π ^ 2 * ep))
  rw [hder.deriv]
  field_simp
  ring

/-- For ε > 0, the slope of ε − 1/(π²g) with respect to ln g, taken at the mobility edge g = g*, equals ε. -/
theorem scaling_slope_at_mobility_edge (ep gst : ℝ) (hep : 0 < ep) (egst : gst = 1 / (π ^ 2 * ep)) :
    gst * deriv (fun gg ↦ ep - 1 / (π ^ 2 * gg)) gst = ep := by
  subst egst
  have hder : HasDerivAt (fun gg ↦ ep - 1 / (π ^ 2 * gg)) _ (1 / (π ^ 2 * ep)) :=
    ((hasDerivAt_const _ 1).fun_div ((hasDerivAt_id' _).const_mul (π ^ 2)) (by positivity)).const_sub ep
  rw [hder.deriv]
  field_simp
  ring

end ScalingOfTheConductanceNearThe
